import Mathlib

/-!
# Peak floor voltage of a via hole under pulsed bias

The dielectric floor of a via hole in silicon is treated as a constant capacitance with currents linear in its voltage. A periodic bias is on for time t₁, charging the floor toward the saturation voltage W with time constant ta, and off for time t₂, discharging it toward zero with time constant tb. The voltage is continuous at switching.

Within a pulse or pause, t is the elapsed time, V0 the starting voltage, and Uon or Uoff the voltage at t. Further, p = t₁/ta, q = t₂/tb, xs = exp(−p), ys = exp(−q), and dd is the duty ratio t₁/(t₁+t₂). In the periodic state, Ps = W(1−xs)/(1−xs·ys) is the peak voltage and dUs the peak-to-minimum swing. Finally, rr is a prescribed voltage limit divided by W, and Xlim is the value of xs at which the peak equals that limit.
-/

open Real

namespace PeakFloorVoltageOfAVia

/-- For the voltage U(t) = W + (V0 − W)·exp(−t/ta) during a pulse, the product (U(t) − W)·exp(t/ta) has zero time derivative. -/
theorem pulse_gap_times_integrating_factor_has_zero_derivative (t ta W V0 : ℝ) (ht : 0 < t) (hta : 0 < ta) (hW : 0 < W) (hV0 : 0 < V0) :
    deriv (fun t ↦ (W + (V0 - W) * exp ((-t) / ta) - W) * exp (t / ta)) t = 0 := by
  have hder : HasDerivAt (fun t ↦ (W + (V0 - W) * exp ((-t) / ta) - W) * exp (t / ta)) _ t :=
    (((((hasDerivAt_id' _).fun_neg.div_const ta).exp.const_mul (V0 - W)).const_add W).sub_const W).fun_mul ((hasDerivAt_id' _).div_const ta).exp
  rw [hder.deriv]
  ring

/-- The voltage Uon = W + (V0 − W)·exp(−t/ta) during a pulse satisfies the charging equation dUon/dt = (W − Uon)/ta. -/
theorem pulse_voltage_satisfies_charging_equation (t ta W V0 Uon : ℝ) (ht : 0 < t) (hta : 0 < ta) (hW : 0 < W) (hV0 : 0 < V0)
    (eUon : Uon = W + (V0 - W) * exp ((-t) / ta)) :
    deriv (fun t ↦ W + (V0 - W) * exp ((-t) / ta)) t = (W - Uon) / ta := by
  subst eUon
  have hder : HasDerivAt (fun t ↦ W + (V0 - W) * exp ((-t) / ta)) _ t :=
    (((hasDerivAt_id' _).fun_neg.div_const ta).exp.const_mul (V0 - W)).const_add W
  rw [hder.deriv]
  ring

/-- The voltage W + (V0 − W)·exp(−t/ta) during a pulse equals V0 at t = 0. -/
theorem pulse_voltage_starts_at_initial_value (ta W V0 : ℝ) (hta : 0 < ta) (hW : 0 < W) (hV0 : 0 < V0) :
    W + (V0 - W) * exp ((-0) / ta) = V0 := by
  norm_num

/-- The voltage Uoff = V0·exp(−t/tb) during a pause satisfies the discharge equation dUoff/dt = −Uoff/tb. -/
theorem pause_voltage_satisfies_discharge_equation (t tb V0 Uoff : ℝ) (ht : 0 < t) (htb : 0 < tb) (hV0 : 0 < V0)
    (eUoff : Uoff = V0 * exp ((-t) / tb)) :
    deriv (fun t ↦ V0 * exp ((-t) / tb)) t = (-Uoff) / tb := by
  subst eUoff
  have hder : HasDerivAt (fun t ↦ V0 * exp ((-t) / tb)) _ t :=
    ((hasDerivAt_id' _).fun_neg.div_const tb).exp.const_mul V0
  rw [hder.deriv]
  ring

/-- The periodic peak Ps minus the voltage ys·Ps left after a pause equals the swing dUs = W(1 − xs)(1 − ys)/(1 − xs·ys). -/
theorem periodic_swing_closed_form (p q W Ps xs ys dUs : ℝ) (hp : 0 < p) (hq : 0 < q) (hW : 0 < W)
    (hne : 1 - exp ((-p) - q) ≠ 0) (hne1 : 1 - xs * ys ≠ 0)
    (ePs : Ps = W * (1 - exp (-p)) / (1 - exp ((-p) - q))) (exs : xs = exp (-p))
    (eys : ys = exp (-q)) (edUs : dUs = W * (1 - xs) * (1 - ys) / (1 - xs * ys)) :
    Ps - ys * Ps = dUs := by
  subst edUs eys exs ePs
  simp only [Real.exp_add, Real.exp_sub, Real.exp_neg]
  field_simp

/-- At fixed q, the derivative of the periodic peak with respect to the scaled on-time p is W·xs·(1 − ys)/(1 − xs·ys)². -/
theorem peak_derivative_wrt_scaled_on_time (p q W xs ys : ℝ) (hp : 0 < p) (hq : 0 < q) (hW : 0 < W) (hne : 1 - exp ((-p) - q) ≠ 0)
    (hne1 : (1 - xs * ys) ^ 2 ≠ 0) (exs : xs = exp (-p)) (eys : ys = exp (-q)) :
    deriv (fun p ↦ W * (1 - exp (-p)) / (1 - exp ((-p) - q))) p = W * xs * (1 - ys) / (1 - xs * ys) ^ 2 := by
  subst eys exs
  have hder : HasDerivAt (fun p ↦ W * (1 - exp (-p)) / (1 - exp ((-p) - q))) _ p :=
    (((hasDerivAt_id' _).fun_neg.exp.const_sub 1).const_mul W).fun_div (((hasDerivAt_id' _).fun_neg.sub_const q).exp.const_sub 1) hne
  rw [hder.deriv]
  simp only [Real.exp_add, Real.exp_sub, Real.exp_neg]
  field_simp
  ring

/-- At fixed p, the derivative of the periodic peak with respect to the scaled off-time q is −W·xs·ys·(1 − xs)/(1 − xs·ys)². -/
theorem peak_derivative_wrt_scaled_off_time (p q W xs ys : ℝ) (hp : 0 < p) (hq : 0 < q) (hW : 0 < W) (hne : 1 - exp ((-p) - q) ≠ 0)
    (hne1 : (1 - xs * ys) ^ 2 ≠ 0) (exs : xs = exp (-p)) (eys : ys = exp (-q)) :
    deriv (fun q ↦ W * (1 - exp (-p)) / (1 - exp ((-p) - q))) q = (-W) * xs * ys * (1 - xs) / (1 - xs * ys) ^ 2 := by
  subst eys exs
  have hder : HasDerivAt (fun q ↦ W * (1 - exp (-p)) / (1 - exp ((-p) - q))) _ q :=
    (hasDerivAt_const _ (W * (1 - exp (-p)))).fun_div (((hasDerivAt_id' _).const_sub (-p)).exp.const_sub 1) hne
  rw [hder.deriv]
  simp only [Real.exp_add, Real.exp_sub, Real.exp_neg]
  field_simp
  ring

/-- The ratio p/(p + q), written with the period cancelled as (dd/ta)/(dd/ta + (1 − dd)/tb), equals dd·tb/(dd·tb + (1 − dd)·ta). -/
theorem charging_exponent_fraction_in_terms_of_duty_ratio (ta tb dd : ℝ) (hta : 0 < ta) (htb : 0 < tb) (hdd : 0 < dd)
    (hne : dd / ta + (1 - dd) / tb ≠ 0) (hne1 : dd * tb + (1 - dd) * ta ≠ 0) :
    dd / ta / (dd / ta + (1 - dd) / tb) = dd * tb / (dd * tb + (1 - dd) * ta) := by
  field_simp

/-- When the pulse decay factor xs takes the value Xlim = (1 − rr)/(1 − rr·ys), the ratio of peak to saturation voltage, (1 − Xlim)/(1 − Xlim·ys), equals the prescribed ratio rr. -/
theorem peak_ratio_equals_limit_at_threshold_pulse_factor (q rr ys Xlim : ℝ) (hq : 0 < q) (hrr : 0 < rr) (hne : 1 - rr * ys ≠ 0)
    (hne1 : 1 - Xlim * ys ≠ 0) (eys : ys = exp (-q))
    (eXlim : Xlim = (1 - rr) / (1 - rr * ys)) :
    (1 - Xlim) / (1 - Xlim * ys) = rr := by
  subst eXlim eys
  grind

/-- In the ratio rr·xs/(xs − 1 + rr), whose logarithm enters the minimum off-time, the numerator minus the denominator equals (1 − rr)(1 − xs). -/
theorem minimum_off_time_ratio_numerator_minus_denominator (p rr xs : ℝ) (hp : 0 < p) (hrr : 0 < rr) (exs : xs = exp (-p)) :
    rr * xs - (xs - 1 + rr) = (1 - rr) * (1 - xs) := by
  subst exs
  ring

end PeakFloorVoltageOfAVia
